import Mathlib

/-!
# Algebra and calculus steps for Bertrand's theorem and a screened donor in germanium

An electron of effective mass m orbits at radius r in an attractive central potential V, with angular momentum L and radial action Iᵣ.

For V′ ∝ r^(s−3), s is the squared radial-to-angular frequency ratio of nearly circular orbits. To third order, Binet's equation for the relative deviation w of 1/r from its circular value is d²w/dφ²+sw+c₂w²+c₃w³=0, with c₂=s(1−s)/2 and c₃=−s(1−s²)/6. At amplitude A, the squared frequency ratio is taken as s+(3c₃/4−5c₂²/(6s))A².

A screened donor in germanium has V=−kk·exp(−r/ell)/r, with Coulomb coupling kk=e²/(4πεε₀) and Debye length ell. With x=r/ell, circular orbits satisfy x(1+x)exp(−x)=L²/(m·kk·ell).

For unscreened Kepler ellipses, Nn=(Iᵣ+L)/ħ, Lm=L/ħ, and the squared eccentricity is η²=1−Lm²/Nn². With lengths in effective Bohr radii, the time averages of r and r² are taken as Nn²(1+η²/2) and Nn⁴(1+3η²/2).
-/

open Real

namespace AlgebraAndCalculusStepsForBertrand

/-- For s > 0, the coefficient 3c₃/4 − 5c₂²/(6s) of A² in the squared frequency ratio equals −s(s−1)(s−4)/12. -/
theorem frequency_ratio_amplitude_coefficient_factors (s : ℝ) (hs : 0 < s) :
    3 * ((-s) * (1 - s ^ 2) / 6) / 4 - 5 * (s * (1 - s) / 2) ^ 2 / (6 * s) = (-s) * (s - 1) * (s - 4) / 12 := by
  field_simp
  ring

/-- For positive r, ell and kk, the derivative of the screened potential energy −kk·exp(−r/ell)/r with respect to r is kk(1 + r/ell)exp(−r/ell)/r². -/
theorem screened_coulomb_potential_derivative (r ell kk : ℝ) (hr : 0 < r) (hell : 0 < ell) (hkk : 0 < kk) :
    deriv (fun r ↦ (-kk) * exp ((-r) / ell) / r) r = kk * (1 + r / ell) * exp ((-r) / ell) / r ^ 2 := by
  have hder : HasDerivAt (fun r ↦ (-kk) * exp ((-r) / ell) / r) _ r :=
    (((hasDerivAt_id' _).fun_neg.div_const ell).exp.const_mul (-kk)).fun_div (hasDerivAt_id' _) (by positivity)
  rw [hder.deriv]
  ring

/-- For x > 0, the left side x(1+x)exp(−x) of the circular-orbit condition has derivative (1 + x − x²)exp(−x) with respect to x. -/
theorem screened_circular_orbit_function_derivative (x : ℝ) (hx : 0 < x) :
    deriv (fun x ↦ x * (1 + x) * exp (-x)) x = (1 + x - x ^ 2) * exp (-x) := by
  have hder : HasDerivAt (fun x ↦ x * (1 + x) * exp (-x)) _ x :=
    ((hasDerivAt_id' _).fun_mul ((hasDerivAt_id' _).const_add 1)).fun_mul (hasDerivAt_id' _).fun_neg.exp
  rw [hder.deriv]
  ring

/-- For positive Nn and Lm, substituting η² = 1 − Lm²/Nn² into the Kepler mean radius Nn²(1 + η²/2) gives (3Nn² − Lm²)/2. -/
theorem kepler_mean_radius_in_terms_of_actions (Nn Lm : ℝ) (hNn : 0 < Nn) (hLm : 0 < Lm) :
    Nn ^ 2 * (1 + (1 - Lm ^ 2 / Nn ^ 2) / 2) = (3 * Nn ^ 2 - Lm ^ 2) / 2 := by
  field_simp
  ring

/-- For positive Nn and Lm, substituting η² = 1 − Lm²/Nn² into the Kepler mean square radius Nn⁴(1 + 3η²/2) gives Nn²(5Nn² − 3Lm²)/2. -/
theorem kepler_mean_square_radius_in_terms_of_actions (Nn Lm : ℝ) (hNn : 0 < Nn) (hLm : 0 < Lm) :
    Nn ^ 4 * (1 + 3 * (1 - Lm ^ 2 / Nn ^ 2) / 2) = Nn ^ 2 * (5 * Nn ^ 2 - 3 * Lm ^ 2) / 2 := by
  field_simp
  ring

end AlgebraAndCalculusStepsForBertrand
